import Mathlib

/-!
# Charge and radius of a uniformly charged model Pb nucleus from its Coulomb terms

A Pb nucleus is modelled as a uniform sphere of charge Q=Ze and radius Rs; ep is ε₀, Kq=1/(4πε₀), and r is the distance from the centre.

The Coulomb-gauge Lagrangian is reduced to one particle and single components, without volume integral: mass is the particle's mass, qq its charge, v its velocity, Av the transverse vector potential averaged over it, Ad the local transverse potential's time derivative, Bv the magnetic field, cl light speed, Vc the Coulomb energy.

Dcen and Dfar are the electrostatic potentials at the centre and at distance ll>Rs. With self-energy U and K=e²·Kq, the data are ga=ln(5U·ll/(3K)), gb=ln(2e·Dcen·ll/(3K)) and gc=ln(e·Dfar·ll/K). With parameters zz=ln Z and uu=ln(Rs/ll), the model predicts 2zz−uu, zz−uu and zz respectively. For independent Gaussian errors of common standard deviation s, the sum of squared residuals is s²χ².
-/

open Real

namespace ChargeAndRadiusOfAUniformly

/-- The derivative of the reduced Lagrangian with respect to the velocity v, the particle's canonical momentum, is mass·v + qq·Av. -/
theorem particle_canonical_momentum (ep v Av qq Vc Ad Bv mass cl : ℝ) (hep : 0 < ep) (hmass : 0 < mass) (hcl : 0 < cl) :
    deriv (fun v ↦ mass * v ^ 2 / 2 + qq * v * Av - Vc + ep * (Ad ^ 2 - cl ^ 2 * Bv ^ 2) / 2) v = mass * v + qq * Av := by
  have hder : HasDerivAt (fun v ↦ mass * v ^ 2 / 2 + qq * v * Av - Vc + ep * (Ad ^ 2 - cl ^ 2 * Bv ^ 2) / 2) _ v :=
    ((((((hasDerivAt_id' _).fun_pow 2).const_mul mass).div_const 2).fun_add (((hasDerivAt_id' _).const_mul qq).mul_const Av)).sub_const Vc).add_const (ep * (Ad ^ 2 - cl ^ 2 * Bv ^ 2) / 2)
  rw [hder.deriv]
  ring

/-- The derivative of the reduced Lagrangian with respect to Ad, the field's canonical momentum, is ep·Ad. -/
theorem field_canonical_momentum (ep v Av qq Vc Ad Bv mass cl : ℝ) (hep : 0 < ep) (hmass : 0 < mass) (hcl : 0 < cl) :
    deriv (fun Ad ↦ mass * v ^ 2 / 2 + qq * v * Av - Vc + ep * (Ad ^ 2 - cl ^ 2 * Bv ^ 2) / 2) Ad = ep * Ad := by
  have hder : HasDerivAt (fun Ad ↦ mass * v ^ 2 / 2 + qq * v * Av - Vc + ep * (Ad ^ 2 - cl ^ 2 * Bv ^ 2) / 2) _ Ad :=
    (((((hasDerivAt_id' _).fun_pow 2).sub_const (cl ^ 2 * Bv ^ 2)).const_mul ep).div_const 2).const_add (mass * v ^ 2 / 2 + qq * v * Av - Vc)
  rw [hder.deriv]
  ring

/-- For the potential Q/(4π·ep·r), the radial field (minus the derivative with respect to r) times ep and the area 4πr² equals Q at every r > 0, as in Gauss's law. -/
theorem exterior_potential_flux_gives_charge (r Q ep : ℝ) (hr : 0 < r) (hQ : 0 < Q) (hep : 0 < ep) :
    (-4) * π * ep * r ^ 2 * deriv (fun r ↦ Q / (4 * π * ep * r)) r = Q := by
  have hder : HasDerivAt (fun r ↦ Q / (4 * π * ep * r)) _ r :=
    (hasDerivAt_const _ Q).fun_div ((hasDerivAt_id' _).const_mul (4 * π * ep)) (by positivity)
  rw [hder.deriv]
  field_simp
  ring

/-- The interior potential Q(3Rs² − r²)/(8π·ep·Rs³) and the exterior potential Q/(4π·ep·r) take the same value at r = Rs. -/
theorem interior_and_exterior_potentials_agree_at_surface (Rs Q ep : ℝ) (hRs : 0 < Rs) (hQ : 0 < Q) (hep : 0 < ep) :
    Q * (3 * Rs ^ 2 - Rs ^ 2) / (8 * π * ep * Rs ^ 3) = Q / (4 * π * ep * Rs) := by
  field_simp
  ring

/-- The interior potential of the uniform sphere at r = 0 equals 3Q·Kq/(2Rs). -/
theorem potential_at_centre (Rs Q ep Dcen Kq : ℝ) (hRs : 0 < Rs) (hQ : 0 < Q) (hep : 0 < ep)
    (eDcen : Dcen = Q * (3 * Rs ^ 2 - 0 ^ 2) / (8 * π * ep * Rs ^ 3))
    (eKq : Kq = 1 / (4 * π * ep)) :
    Dcen = 3 * Q * Kq / (2 * Rs) := by
  subst eKq eDcen
  field_simp
  ring

/-- The central potential multiplied by 2·ll/(3Kq) equals the charge Q times the ratio ll/Rs. -/
theorem scaled_central_potential_eq_charge_times_length_ratio (Rs Q ep ll Dcen Kq : ℝ) (hRs : 0 < Rs) (hQ : 0 < Q) (hep : 0 < ep) (hll : 0 < ll)
    (eDcen : Dcen = Q * (3 * Rs ^ 2 - 0 ^ 2) / (8 * π * ep * Rs ^ 3))
    (eKq : Kq = 1 / (4 * π * ep)) :
    2 * Dcen * ll / (3 * Kq) = Q * ll / Rs := by
  subst eKq eDcen
  field_simp
  ring

/-- Half the derivative of the sum of squared residuals with respect to zz is 6zz − 3uu − (2ga + gb + gc). -/
theorem residual_sum_derivative_in_log_charge (ga gb gc zz uu : ℝ) :
    deriv (fun zz ↦ (ga - 2 * zz + uu) ^ 2 + (gb - zz + uu) ^ 2 + (gc - zz) ^ 2) zz / 2 = 6 * zz - 3 * uu - (2 * ga + gb + gc) := by
  have hder : HasDerivAt (fun zz ↦ (ga - 2 * zz + uu) ^ 2 + (gb - zz + uu) ^ 2 + (gc - zz) ^ 2) _ zz :=
    ((((((hasDerivAt_id' _).const_mul 2).const_sub ga).add_const uu).fun_pow 2).fun_add ((((hasDerivAt_id' _).const_sub gb).add_const uu).fun_pow 2)).fun_add (((hasDerivAt_id' _).const_sub gc).fun_pow 2)
  rw [hder.deriv]
  ring

/-- Half the derivative of the sum of squared residuals with respect to uu is ga + gb − (3zz − 2uu). -/
theorem residual_sum_derivative_in_log_radius (ga gb gc zz uu : ℝ) :
    deriv (fun uu ↦ (ga - 2 * zz + uu) ^ 2 + (gb - zz + uu) ^ 2 + (gc - zz) ^ 2) uu / 2 = ga + gb - (3 * zz - 2 * uu) := by
  have hder : HasDerivAt (fun uu ↦ (ga - 2 * zz + uu) ^ 2 + (gb - zz + uu) ^ 2 + (gc - zz) ^ 2) _ uu :=
    ((((hasDerivAt_id' _).const_add (ga - 2 * zz)).fun_pow 2).fun_add (((hasDerivAt_id' _).const_add (gb - zz)).fun_pow 2)).add_const ((gc - zz) ^ 2)
  rw [hder.deriv]
  ring

/-- The radius of the uniform sphere is 3·ll·Dfar/(2Dcen), where Dcen is the central potential and Dfar the exterior potential at distance ll. -/
theorem radius_from_central_and_exterior_potentials (Rs Q ep ll Dcen Dfar : ℝ) (hRs : 0 < Rs) (hQ : 0 < Q) (hep : 0 < ep) (hll : 0 < ll)
    (hne : 2 * Dcen ≠ 0) (eDcen : Dcen = Q * (3 * Rs ^ 2 - 0 ^ 2) / (8 * π * ep * Rs ^ 3))
    (eDfar : Dfar = Q / (4 * π * ep * ll)) :
    3 * ll * Dfar / (2 * Dcen) = Rs := by
  subst eDfar eDcen
  field_simp
  ring

/-- At the fitted values zz = (ga − gb + 2gc)/3 and uu = gc − gb, the sum of squared residuals is one third of the square of the mismatch ga − gb − gc. -/
theorem residual_sum_at_fitted_parameters (ga gb gc : ℝ) :
    (ga - 2 * ((ga - gb + 2 * gc) / 3) + (gc - gb)) ^ 2 + (gb - (ga - gb + 2 * gc) / 3 + (gc - gb)) ^ 2 + (gc - (ga - gb + 2 * gc) / 3) ^ 2 = (ga - gb - gc) ^ 2 / 3 := by
  ring

/-- With the radius refitted at fixed charge, uu = (3zz − ga − gb)/2, the sum of squared residuals is (ga − gb − gc)²/3 plus 3/2 times the squared deviation of zz from its fitted value (ga − gb + 2gc)/3. -/
theorem residual_sum_with_radius_refitted (ga gb gc zz : ℝ) :
    (ga - 2 * zz + (3 * zz - ga - gb) / 2) ^ 2 + (gb - zz + (3 * zz - ga - gb) / 2) ^ 2 + (gc - zz) ^ 2 = (ga - gb - gc) ^ 2 / 3 + 3 * (zz - (ga - gb + 2 * gc) / 3) ^ 2 / 2 := by
  ring

end ChargeAndRadiusOfAUniformly
